import Mathlib

/-!
# Snap feedforward for a stage with two undamped modes

A force F acts on a stage of mass m (written mass) with two undamped modes and zero initial conditions. With s the Laplace variable and q = s², the displacement x responds as

G = x/F = 1/(m·q) + c1/(q + w1²) + c2/(q + w2²).

Here w1 and w2 are the angular frequencies of the modes, and c1 and c2 are their modal coefficients, with the dimension of inverse mass. These four and the mass are taken to be positive. The static compliance of the modes is C = c1/w1² + c2/w2², written CC in the first theorem. For a reference r, snap feedforward applies the force F = m·r″ − m²·C·r⁗, which is F = q·(m − m²·C·q)·r in the Laplace domain. Derivatives in the theorems are taken with respect to q at q = 0, the low-frequency limit.
-/

open Real

namespace SnapFeedforwardForAStageWith

/-- The derivative of 1/(q·G) with respect to q at q = 0 is −m²·C. This is the coefficient of s⁴, the snap term, in the low-frequency expansion of the inverse response 1/G. -/
theorem inverse_response_snap_coefficient (mass c1 c2 w1 w2 CC : ℝ) (hmass : 0 < mass) (hc1 : 0 < c1) (hc2 : 0 < c2) (hw1 : 0 < w1)
    (hw2 : 0 < w2) (hne : 1 + mass * 0 * (c1 / (0 + w1 ^ 2) + c2 / (0 + w2 ^ 2)) ≠ 0)
    (hne1 : 0 + w1 ^ 2 ≠ 0) (hne2 : 0 + w2 ^ 2 ≠ 0) (eCC : CC = c1 / w1 ^ 2 + c2 / w2 ^ 2) :
    deriv (fun q ↦ mass / (1 + mass * q * (c1 / (q + w1 ^ 2) + c2 / (q + w2 ^ 2)))) 0 = (-mass ^ 2) * CC := by
  subst eCC
  have hder : HasDerivAt (fun q ↦ mass / (1 + mass * q * (c1 / (q + w1 ^ 2) + c2 / (q + w2 ^ 2)))) _ 0 :=
    (hasDerivAt_const _ mass).fun_div ((((hasDerivAt_id' _).const_mul mass).fun_mul (((hasDerivAt_const _ c1).fun_div ((hasDerivAt_id' _).add_const (w1 ^ 2)) (by positivity)).fun_add ((hasDerivAt_const _ c2).fun_div ((hasDerivAt_id' _).add_const (w2 ^ 2)) (by positivity)))).const_add 1) (by positivity)
  rw [hder.deriv]
  ring

/-- Under snap feedforward, the transfer function from reference to displacement, x/r = q·G·(m − m²·C·q), has zero derivative with respect to q at q = 0. Its low-frequency expansion thus has no s² term. -/
theorem snap_feedforward_tracking_has_no_s_squared_term (mass c1 c2 w1 w2 : ℝ) (hmass : 0 < mass) (hc1 : 0 < c1) (hc2 : 0 < c2) (hw1 : 0 < w1)
    (hw2 : 0 < w2) (hne : 0 + w1 ^ 2 ≠ 0) (hne1 : 0 + w2 ^ 2 ≠ 0) :
    deriv (fun q ↦ (1 / mass + q * (c1 / (q + w1 ^ 2) + c2 / (q + w2 ^ 2))) * (mass - mass ^ 2 * (c1 / w1 ^ 2 + c2 / w2 ^ 2) * q)) 0 = 0 := by
  have hder : HasDerivAt (fun q ↦ (1 / mass + q * (c1 / (q + w1 ^ 2) + c2 / (q + w2 ^ 2))) * (mass - mass ^ 2 * (c1 / w1 ^ 2 + c2 / w2 ^ 2) * q)) _ 0 :=
    (((hasDerivAt_id' _).fun_mul (((hasDerivAt_const _ c1).fun_div ((hasDerivAt_id' _).add_const (w1 ^ 2)) (by positivity)).fun_add ((hasDerivAt_const _ c2).fun_div ((hasDerivAt_id' _).add_const (w2 ^ 2)) (by positivity)))).const_add (1 / mass)).fun_mul (((hasDerivAt_id' _).const_mul (mass ^ 2 * (c1 / w1 ^ 2 + c2 / w2 ^ 2))).const_sub mass)
  rw [hder.deriv]
  field_simp
  ring

end SnapFeedforwardForAStageWith
